import Mathlib

/-!
# Wurtzite valence band: change of the Γ₇ edge energies with the crystal-field energy

In a six-state model of the valence band of a wurtzite nitride, spin-orbit coupling mixes the p_z-like orbital |0⟩ with the orbitals |±1⟩ at zero wave vector. This gives two Γ₇ band edges. Here x is the crystal-field energy, y the spin-orbit energy along the c axis and z the spin-orbit energy across it, all three positive. The upper Γ₇ edge has the electron energy g2 and the lower one g3, both counted from the energy of the |0⟩ orbital before spin-orbit coupling. The closed forms of g2 and g3 are premises. In the model, g2 / (g2 - g3) is the weight of the |±1⟩ orbitals in the upper edge state, and g3 / (g3 - g2) is their weight in the lower one.
-/

open Real

namespace WurtziteValenceBandChangeOfThe

/-- The derivative of the upper Γ₇ edge energy with respect to the crystal-field energy, at fixed spin-orbit energies, is g2 / (g2 - g3). -/
theorem deriv_upper_edge_wrt_crystal_field (x y z g2 g3 : ℝ) (hx : 0 < x) (hy : 0 < y) (hz : 0 < z) (hne : g2 - g3 ≠ 0)
    (eg2 : g2 = (x - y) / 2 + √(((x - y) / 2) ^ 2 + 2 * z ^ 2))
    (eg3 : g3 = (x - y) / 2 - √(((x - y) / 2) ^ 2 + 2 * z ^ 2)) :
    deriv (fun x ↦ (x - y) / 2 + √(((x - y) / 2) ^ 2 + 2 * z ^ 2)) x = g2 / (g2 - g3) := by
  subst eg3 eg2
  have hder : HasDerivAt (fun x ↦ (x - y) / 2 + √(((x - y) / 2) ^ 2 + 2 * z ^ 2)) _ x :=
    (((hasDerivAt_id' _).sub_const y).div_const 2).fun_add ((((((hasDerivAt_id' _).sub_const y).div_const 2).fun_pow 2).add_const (2 * z ^ 2)).sqrt (by positivity))
  rw [hder.deriv]
  field_simp
  ring

/-- The derivative of the lower Γ₇ edge energy with respect to the crystal-field energy, at fixed spin-orbit energies, is g3 / (g3 - g2). -/
theorem deriv_lower_edge_wrt_crystal_field (x y z g2 g3 : ℝ) (hx : 0 < x) (hy : 0 < y) (hz : 0 < z) (hne : g3 - g2 ≠ 0)
    (eg2 : g2 = (x - y) / 2 + √(((x - y) / 2) ^ 2 + 2 * z ^ 2))
    (eg3 : g3 = (x - y) / 2 - √(((x - y) / 2) ^ 2 + 2 * z ^ 2)) :
    deriv (fun x ↦ (x - y) / 2 - √(((x - y) / 2) ^ 2 + 2 * z ^ 2)) x = g3 / (g3 - g2) := by
  subst eg3 eg2
  have hder : HasDerivAt (fun x ↦ (x - y) / 2 - √(((x - y) / 2) ^ 2 + 2 * z ^ 2)) _ x :=
    (((hasDerivAt_id' _).sub_const y).div_const 2).fun_sub ((((((hasDerivAt_id' _).sub_const y).div_const 2).fun_pow 2).add_const (2 * z ^ 2)).sqrt (by positivity))
  rw [hder.deriv]
  grind

end WurtziteValenceBandChangeOfThe
